import Mathlib

/-!
# Net sticking of parylene N from the film profile in a blind capillary

Parylene N monomer (mean speed vv) coats an isothermal blind capillary of diameter dd and depth HH ≫ dd by steady Knudsen diffusion with coefficient vv·dd/3. The net sticking probability sa ≪ 1 is uniform; the penetration length is LL = dd/√(3·sa). At distance z from the mouth, the thin film's thickness and the monomer density, relative to their values at z = HH, follow the profile cosh((HH−z)/LL) + dd/(4·LL)·sinh((HH−z)/LL). Further, u = HH/LL and ee = dd/(4·HH).

p1, p2, p3 are the values of 1/sa at three increasing temperatures whose reciprocals are equally spaced by Δ. Put q = (p3−p2)/(p2−p1) and A = p2 − (p3−p2)/(q−1). With a temperature-independent accommodation probability and Arrhenius laws for incorporation and desorption, A is the reciprocal accommodation probability and ln q = E·Δ/k_B, where E is the activation energy of desorption minus that of incorporation.
-/

open Real

namespace NetStickingOfParyleneNFrom

/-- At the bottom z = HH, the Knudsen diffusion flux of the normalized profile equals dd²/(3·LL²)·vv/4. This is the net sticking probability dd²/(3·LL²) times the wall flux at unit density. -/
theorem profile_satisfies_bottom_flux_condition (dd LL vv HH : ℝ) (hdd : 0 < dd) (hLL : 0 < LL) (hvv : 0 < vv) (hHH : 0 < HH) :
    (-(vv * dd / 3)) * deriv (fun z ↦ cosh ((HH - z) / LL) + dd / (4 * LL) * sinh ((HH - z) / LL)) HH = dd ^ 2 / (3 * LL ^ 2) * vv / 4 := by
  have hder : HasDerivAt (fun z ↦ cosh ((HH - z) / LL) + dd / (4 * LL) * sinh ((HH - z) / LL)) _ HH :=
    (((hasDerivAt_id' _).const_sub HH).div_const LL).cosh.fun_add ((((hasDerivAt_id' _).const_sub HH).div_const LL).sinh.const_mul (dd / (4 * LL)))
  rw [hder.deriv]
  simp
  ring

/-- With the penetration length LL = dd/√(3·sa), the coefficient dd/(4·LL) of the sinh term in the profile equals √(3·sa)/4. -/
theorem sinh_coefficient_in_terms_of_sticking (dd sa : ℝ) (hdd : 0 < dd) (hsa : 0 < sa) :
    dd / (4 * (dd / √(3 * sa))) = √(3 * sa) / 4 := by
  field_simp

/-- With LL = HH/u, the profile at z = 0, which is the ratio of the film thickness at the mouth to that at the bottom, equals cosh u + dd/(4·HH)·u·sinh u. -/
theorem mouth_to_bottom_thickness_ratio (u dd HH : ℝ) (hu : 0 < u) (hdd : 0 < dd) (hHH : 0 < HH) :
    cosh ((HH - 0) / (HH / u)) + dd / (4 * (HH / u)) * sinh ((HH - 0) / (HH / u)) = cosh u + dd / (4 * HH) * u * sinh u := by
  grind

/-- At fixed ee, the derivative of the thickness ratio cosh u + ee·u·sinh u with respect to u is (1 + ee)·sinh u + ee·u·cosh u. -/
theorem deriv_thickness_ratio_wrt_u (u ee : ℝ) (hu : 0 < u) (hee : 0 < ee) :
    deriv (fun u ↦ cosh u + ee * u * sinh u) u = (1 + ee) * sinh u + ee * u * cosh u := by
  have hder : HasDerivAt (fun u ↦ cosh u + ee * u * sinh u) _ u :=
    (hasDerivAt_id' _).cosh.fun_add (((hasDerivAt_id' _).const_mul ee).fun_mul (hasDerivAt_id' _).sinh)
  rw [hder.deriv]
  ring

/-- For p2 ≠ p1 and q ≠ 1, the partial derivative of the reciprocal accommodation probability A with respect to p1 is q²/(q − 1)². -/
theorem deriv_reciprocal_accommodation_wrt_p1 (p1 p2 p3 : ℝ) (hp1 : 0 < p1) (hp2 : 0 < p2) (hp3 : 0 < p3)
    (hne : (p3 - p2) / (p2 - p1) - 1 ≠ 0) (hne1 : p2 - p1 ≠ 0)
    (hne2 : ((p3 - p2) / (p2 - p1) - 1) ^ 2 ≠ 0) :
    deriv (fun p1 ↦ p2 - (p3 - p2) / ((p3 - p2) / (p2 - p1) - 1)) p1 = ((p3 - p2) / (p2 - p1)) ^ 2 / ((p3 - p2) / (p2 - p1) - 1) ^ 2 := by
  have hder : HasDerivAt (fun p1 ↦ p2 - (p3 - p2) / ((p3 - p2) / (p2 - p1) - 1)) _ p1 :=
    ((hasDerivAt_const _ (p3 - p2)).fun_div (((hasDerivAt_const _ (p3 - p2)).fun_div ((hasDerivAt_id' _).const_sub p2) hne1).sub_const 1) hne).const_sub p2
  rw [hder.deriv]
  field_simp
  ring

/-- For p2 ≠ p1 and q ≠ 1, the partial derivative of the reciprocal accommodation probability A with respect to p2 is −2q/(q − 1)². -/
theorem deriv_reciprocal_accommodation_wrt_p2 (p1 p2 p3 : ℝ) (hp1 : 0 < p1) (hp2 : 0 < p2) (hp3 : 0 < p3)
    (hne : (p3 - p2) / (p2 - p1) - 1 ≠ 0) (hne1 : p2 - p1 ≠ 0)
    (hne2 : ((p3 - p2) / (p2 - p1) - 1) ^ 2 ≠ 0) :
    deriv (fun p2 ↦ p2 - (p3 - p2) / ((p3 - p2) / (p2 - p1) - 1)) p2 = (-2) * ((p3 - p2) / (p2 - p1)) / ((p3 - p2) / (p2 - p1) - 1) ^ 2 := by
  have hder : HasDerivAt (fun p2 ↦ p2 - (p3 - p2) / ((p3 - p2) / (p2 - p1) - 1)) _ p2 :=
    (hasDerivAt_id' _).fun_sub (((hasDerivAt_id' _).const_sub p3).fun_div ((((hasDerivAt_id' _).const_sub p3).fun_div ((hasDerivAt_id' _).sub_const p1) hne1).sub_const 1) hne)
  rw [hder.deriv]
  grind

/-- For p2 ≠ p1 and q ≠ 1, the partial derivative of the reciprocal accommodation probability A with respect to p3 is 1/(q − 1)². -/
theorem deriv_reciprocal_accommodation_wrt_p3 (p1 p2 p3 : ℝ) (hp1 : 0 < p1) (hp2 : 0 < p2) (hp3 : 0 < p3)
    (hne : (p3 - p2) / (p2 - p1) - 1 ≠ 0) (hne1 : p2 - p1 ≠ 0)
    (hne2 : ((p3 - p2) / (p2 - p1) - 1) ^ 2 ≠ 0) :
    deriv (fun p3 ↦ p2 - (p3 - p2) / ((p3 - p2) / (p2 - p1) - 1)) p3 = 1 / ((p3 - p2) / (p2 - p1) - 1) ^ 2 := by
  have hder : HasDerivAt (fun p3 ↦ p2 - (p3 - p2) / ((p3 - p2) / (p2 - p1) - 1)) _ p3 :=
    (((hasDerivAt_id' _).sub_const p2).fun_div ((((hasDerivAt_id' _).sub_const p2).div_const (p2 - p1)).sub_const 1) hne).const_sub p2
  rw [hder.deriv]
  ring

/-- For p2 ≠ p1 and p3 ≠ p2, the partial derivative of ln q, the scaled activation energy difference, with respect to p1 is q/(p3 − p2). -/
theorem deriv_log_q_wrt_p1 (p1 p2 p3 : ℝ) (hp1 : 0 < p1) (hp2 : 0 < p2) (hp3 : 0 < p3) (hne : p2 - p1 ≠ 0)
    (hne1 : p3 - p2 ≠ 0) :
    deriv (fun p1 ↦ log ((p3 - p2) / (p2 - p1))) p1 = (p3 - p2) / (p2 - p1) / (p3 - p2) := by
  have hder : HasDerivAt (fun p1 ↦ log ((p3 - p2) / (p2 - p1))) _ p1 :=
    ((hasDerivAt_const _ (p3 - p2)).fun_div ((hasDerivAt_id' _).const_sub p2) hne).log (by positivity)
  rw [hder.deriv]
  field_simp
  ring

/-- For p2 ≠ p1 and p3 ≠ p2, the partial derivative of ln q with respect to p2 is −(q + 1)/(p3 − p2). -/
theorem deriv_log_q_wrt_p2 (p1 p2 p3 : ℝ) (hp1 : 0 < p1) (hp2 : 0 < p2) (hp3 : 0 < p3) (hne : p2 - p1 ≠ 0)
    (hne1 : p3 - p2 ≠ 0) :
    deriv (fun p2 ↦ log ((p3 - p2) / (p2 - p1))) p2 = (-((p3 - p2) / (p2 - p1) + 1)) / (p3 - p2) := by
  have hder : HasDerivAt (fun p2 ↦ log ((p3 - p2) / (p2 - p1))) _ p2 :=
    (((hasDerivAt_id' _).const_sub p3).fun_div ((hasDerivAt_id' _).sub_const p1) hne).log (by positivity)
  rw [hder.deriv]
  field_simp
  ring

/-- For p2 ≠ p1 and p3 ≠ p2, the partial derivative of ln q with respect to p3 is 1/(p3 − p2). -/
theorem deriv_log_q_wrt_p3 (p1 p2 p3 : ℝ) (hp1 : 0 < p1) (hp2 : 0 < p2) (hp3 : 0 < p3) (hne : p2 - p1 ≠ 0)
    (hne1 : p3 - p2 ≠ 0) :
    deriv (fun p3 ↦ log ((p3 - p2) / (p2 - p1))) p3 = 1 / (p3 - p2) := by
  have hder : HasDerivAt (fun p3 ↦ log ((p3 - p2) / (p2 - p1))) _ p3 :=
    (((hasDerivAt_id' _).sub_const p2).div_const (p2 - p1)).log (by positivity)
  rw [hder.deriv]
  field_simp

end NetStickingOfParyleneNFrom
